import Mathlib

/-!
# Elastic energy and nucleation barrier of a crystallite in glass

A sphere of glass crystallises inside an infinite glass matrix that was free of stress before. Both phases are isotropic and linearly elastic, strains are small, and the interface is coherent. Strains, volumes and areas refer to the untransformed glass, and tensile stress is positive.

Kb is the bulk modulus of the crystallite and Gs the shear modulus of the matrix. v is the relative volume change the crystallite would undergo if cut free, and es = v/3 is the corresponding linear strain. A is the actual linear strain of the crystallite in the matrix at equilibrium. Per unit crystallite volume, wc is the elastic energy in the crystallite and wf that in crystallite and matrix together.

For nucleation, gs is the interface energy per unit area, and dn is the free energy released per unit volume by stress-free crystallisation, minus wf.
-/

open Real

namespace ElasticEnergyAndNucleationBarrierOf

/-- The stress in the crystallite, 3·Kb·(A − es), equals −4·Kb·Gs·v/(3·Kb + 4·Gs). -/
theorem crystallite_stress_from_free_volume_strain (Kb Gs v es A : ℝ) (hKb : 0 < Kb) (hGs : 0 < Gs) (ees : es = v / 3)
    (eA : A = 3 * Kb * es / (3 * Kb + 4 * Gs)) :
    3 * Kb * (A - es) = (-4) * Kb * Gs * v / (3 * Kb + 4 * Gs) := by
  subst eA ees
  field_simp
  ring

/-- The elastic energy in the crystallite is the fraction 4·Gs/(3·Kb + 4·Gs) of the total elastic energy of crystallite and matrix. -/
theorem crystallite_share_of_elastic_energy (Kb Gs v es A wc wf : ℝ) (hKb : 0 < Kb) (hGs : 0 < Gs) (ees : es = v / 3)
    (eA : A = 3 * Kb * es / (3 * Kb + 4 * Gs)) (ewc : wc = Kb * (3 * (A - es)) ^ 2 / 2)
    (ewf : wf = 2 * Kb * Gs * v ^ 2 / (3 * Kb + 4 * Gs)) :
    wc = wf * 4 * Gs / (3 * Kb + 4 * Gs) := by
  subst ewf ewc eA ees
  field_simp
  ring

/-- For a nucleus of radius 2·gs/dn, the volume term and the interface term of the free energy add up to 16π·gs³/(3·dn²). -/
theorem nucleus_free_energy_at_critical_radius (gs dn : ℝ) (hgs : 0 < gs) (hdn : 0 < dn) :
    (-4) * π / 3 * (2 * gs / dn) ^ 3 * dn + 4 * π * (2 * gs / dn) ^ 2 * gs = 16 * π * gs ^ 3 / (3 * dn ^ 2) := by
  field_simp
  ring

end ElasticEnergyAndNucleationBarrierOf
